# The SK1 sequence with target angle $a$ and correcting phases $\pm f$ has no first-order amplitude error exactly when $\cos f=-a/(4\pi)$

If the drive amplitude is off by a fraction $e$, a pulse meant to turn a spin through $a$ turns it through $a(1+e)$, and for $a\neq 0$ the error in the propagator is already linear in $e$. SK1 is supposed to repair this by adding two full turns with phases $f$ and $-f$. Write

$$R(f,b)=\cos\tfrac b2-i\sin\tfrac b2\,(\cos f\,\sigma_x+\sin f\,\sigma_y),$$

$$U(e)=R(0,a(1+e))\,R(f,2\pi(1+e))\,R(-f,2\pi(1+e)).$$

I am told that $U(0)=R(0,a)$ and that $U'(0)=0$ if and only if $\cos f=-a/(4\pi)$. Can this be made rigorous, in both directions, and checked by a machine? I would also like to know which target angles allow such a phase, and what error is left.

## Three generators that must add to zero

Yes. Everything follows from the product of two transverse Pauli matrices $\sigma_f=\cos f\,\sigma_x+\sin f\,\sigma_y$. Since $\sigma_x^2=\sigma_y^2=1$ and $\sigma_x\sigma_y=-\sigma_y\sigma_x=i\sigma_z$,

$$\sigma_f\sigma_g=\cos(g-f)+i\sin(g-f)\,\sigma_z ,\qquad \sigma_f^2=1 .$$

A full turn gives $R(f,2\pi)=\cos\pi-i\sin\pi\,\sigma_f=-1$. At $e=0$ the two correcting pulses therefore multiply to $(-1)(-1)=1$, and $U(0)=R(0,a)$.

Differentiating one pulse gives

$$\frac{d}{de}R(f,b(1+e))=-\tfrac b2\sin\tfrac{b(1+e)}2-i\tfrac b2\cos\tfrac{b(1+e)}2\,\sigma_f=R(f,b(1+e))\left(-i\tfrac b2\sigma_f\right),$$

where the last step uses $\sigma_f^2=1$. Call the three pulses $A,B,C$, from left to right, and their constant generators

$$P=-i\tfrac a2\sigma_x,\qquad Q=-i\pi\sigma_f,\qquad S=-i\pi\sigma_{-f}.$$

The product rule gives $U'=APBC+ABQC+ABCS$. At $e=0$ we have $B=C=-1$, so

$$U'(0)=R(0,a)(P+Q+S)=-i\left(\tfrac a2+2\pi\cos f\right)R(0,a)\,\sigma_x ,$$

because the $\sigma_y$ parts of $Q$ and $S$ cancel. Both $R(0,a)$ and $\sigma_x$ are invertible, so $U'(0)=0$ exactly when $a/2+2\pi\cos f=0$, that is, when $\cos f=-a/(4\pi)$. A real $f$ with this cosine exists exactly when $|a|\le4\pi$.

For the remaining error, differentiate again and set $e=0$:

$$U''(0)=R(0,a)\,(P^2+Q^2+S^2+2PQ+2PS+2QS).$$

At the SK1 phase $P=-(Q+S)$. Substituting this leaves only the commutator $QS-SQ$, and

$$[Q,S]=(-i\pi)^2[\sigma_f,\sigma_{-f}]=-\pi^2\cdot 2i\sin(-2f)\,\sigma_z=2\pi^2 i\sin(2f)\,\sigma_z .$$

Here is the Lean file that proves all of this.

```lean
import Mathlib

open Complex (I)
open scoped Real Matrix.Norms.Operator

namespace SK1Pulse

noncomputable section

local notation "M₂" => Matrix (Fin 2) (Fin 2) ℂ

/-- The Pauli matrix `σx`. -/
def σx : M₂ := !![0, 1; 1, 0]

/-- The Pauli matrix `σy`. -/
def σy : M₂ := !![0, -I; I, 0]

/-- The Pauli matrix `σz`. -/
def σz : M₂ := !![1, 0; 0, -1]

/-- The Pauli matrix `σ_f` along the transverse axis with phase `f`. -/
def axis (f : ℝ) : M₂ := (Real.cos f : ℂ) • σx + (Real.sin f : ℂ) • σy

/-- The pulse `R(f, b)`: a rotation by the angle `b` about the transverse axis with phase `f`. -/
def pulse (f b : ℝ) : M₂ :=
  (Real.cos (b / 2) : ℂ) • (1 : M₂) - (I * (Real.sin (b / 2) : ℂ)) • axis f

/-- The generator `-i (b/2) σ_f` of a pulse with phase `f` and nominal angle `b`. -/
def generator (f b : ℝ) : M₂ := (-(I * (b : ℂ) / 2)) • axis f

/-- The SK1 sequence with target angle `a` and phase `f`, when every rotation angle is
multiplied by `1 + e`. -/
def sk1 (a f e : ℝ) : M₂ :=
  pulse 0 (a * (1 + e)) * pulse f (2 * π * (1 + e)) * pulse (-f) (2 * π * (1 + e))

/-- The product of two transverse Pauli matrices is a scalar part plus a `σz` part, both fixed by
the phase difference. -/
theorem axis_mul (f g : ℝ) :
    axis f * axis g =
      (Real.cos (g - f) : ℂ) • (1 : M₂) + (I * (Real.sin (g - f) : ℂ)) • σz := by
  have key : ∀ c s c' s' : ℂ, (c • σx + s • σy) * (c' • σx + s' • σy) =
      (c * c' + s * s') • (1 : M₂) + (I * (c * s' - s * c')) • σz := by
    intro c s c' s'
    ext i j
    fin_cases i <;> fin_cases j <;>
      simp [σx, σy, σz, Matrix.mul_apply, Fin.sum_univ_two] <;>
      linear_combination (-(s * s')) * Complex.I_sq
  rw [axis, axis, key, Real.cos_sub, Real.sin_sub]
  push_cast
  module

/-- Every transverse Pauli matrix `σ_f` squares to the identity. -/
theorem axis_sq (f : ℝ) : axis f * axis f = 1 := by
  rw [axis_mul, sub_self, Real.cos_zero, Real.sin_zero]
  simp

/-- A full turn about any transverse axis is minus the identity matrix. -/
theorem pulse_full_turn (f : ℝ) : pulse f (2 * π) = -1 := by
  rw [pulse, show 2 * π / 2 = π by ring, Real.cos_pi, Real.sin_pi]
  simp

/-- The derivative of a pulse with respect to the fractional angle error is the pulse times
its generator. -/
theorem pulse_hasDerivAt (f b e : ℝ) :
    HasDerivAt (fun x : ℝ => pulse f (b * (1 + x)))
      (pulse f (b * (1 + e)) * generator f b) e := by
  have h0 : HasDerivAt (fun x : ℝ => b * (1 + x) / 2) (b / 2) e :=
    ((((hasDerivAt_id e).const_add 1).const_mul b).div_const 2).congr_deriv (by ring)
  have h := (h0.cos.ofReal_comp.smul_const (1 : M₂)).sub
    ((h0.sin.ofReal_comp.const_mul I).smul_const (axis f))
  refine h.congr_deriv ?_
  -- the scalar part uses `i² = -1`
  have hI : -((Real.sin (b * (1 + e) / 2) : ℂ) * ((b : ℂ) / 2)) =
      I * (Real.sin (b * (1 + e) / 2) : ℂ) * (I * (b : ℂ) / 2) := by
    linear_combination (-((Real.sin (b * (1 + e) / 2) : ℂ) * (b : ℂ) / 2)) * Complex.I_sq
  simp only [pulse, generator, sub_mul, smul_mul_assoc, mul_smul_comm, one_mul, axis_sq,
    Complex.ofReal_mul, Complex.ofReal_neg, Complex.ofReal_div, Complex.ofReal_ofNat]
  linear_combination (norm := module) hI • (1 : M₂)

/-- The generators of the three SK1 pulses add up to a multiple of `σx`. -/
theorem generator_sum (a f : ℝ) :
    generator 0 a + generator f (2 * π) + generator (-f) (2 * π) =
      (-(I * ((a / 2 + 2 * π * Real.cos f : ℝ) : ℂ))) • σx := by
  simp only [generator, axis, Real.cos_neg, Real.sin_neg, Real.cos_zero, Real.sin_zero]
  push_cast
  module

/-- The first-order response of the SK1 sequence to the fractional angle error. -/
theorem sk1_hasDerivAt_zero (a f : ℝ) :
    HasDerivAt (sk1 a f)
      (pulse 0 a * ((-(I * ((a / 2 + 2 * π * Real.cos f : ℝ) : ℂ))) • σx)) 0 := by
  have h := ((pulse_hasDerivAt 0 a 0).fun_mul (pulse_hasDerivAt f (2 * π) 0)).fun_mul
    (pulse_hasDerivAt (-f) (2 * π) 0)
  refine h.congr_deriv ?_
  rw [← generator_sum a f]
  simp only [add_zero, mul_one, pulse_full_turn]
  noncomm_ring

/-- Without error the SK1 sequence is the target pulse `R(0, a)`, and its first-order error
vanishes exactly when `cos f = -a / (4π)`. -/
theorem sk1_first_order (a f : ℝ) :
    sk1 a f 0 = pulse 0 a ∧
      (HasDerivAt (sk1 a f) 0 0 ↔ Real.cos f = -a / (4 * π)) := by
  have h4 : (0 : ℝ) < 4 * π := by positivity
  -- the target pulse is undone by the opposite rotation
  have hinv : pulse 0 (-a) * pulse 0 a = 1 := by
    have hc : (Real.cos (a / 2) : ℂ) * (Real.cos (a / 2) : ℂ) -
        (I * (Real.sin (a / 2) : ℂ)) * (I * (Real.sin (a / 2) : ℂ)) = 1 := by
      have h1 : (Real.cos (a / 2) : ℂ) ^ 2 + (Real.sin (a / 2) : ℂ) ^ 2 = 1 := by
        exact_mod_cast Real.cos_sq_add_sin_sq (a / 2)
      linear_combination h1 - (Real.sin (a / 2) : ℂ) ^ 2 * Complex.I_sq
    simp only [pulse, neg_div, Real.cos_neg, Real.sin_neg, Complex.ofReal_neg, sub_mul,
      mul_sub, smul_mul_assoc, mul_smul_comm, one_mul, mul_one, axis_sq]
    linear_combination (norm := module) hc • (1 : M₂)
  have key : ∀ r : ℝ, pulse 0 a * ((-(I * (r : ℂ))) • σx) = 0 → r = 0 := by
    intro r hr
    have h1 : (-(I * (r : ℂ))) • σx = 0 := by
      rw [← one_mul ((-(I * (r : ℂ))) • σx), ← hinv, mul_assoc, hr, mul_zero]
    have h2 := congrFun (congrFun h1 0) 1
    simpa [σx] using h2
  refine ⟨?_, ?_⟩
  · simp only [sk1, add_zero, mul_one, pulse_full_turn, mul_neg, neg_neg]
  · rw [eq_div_iff h4.ne']
    have h := sk1_hasDerivAt_zero a f
    constructor
    · intro h0
      have hr := key _ (h0.unique h).symm
      linarith
    · intro hf
      have hr : a / 2 + 2 * π * Real.cos f = 0 := by linarith
      rw [hr] at h
      simpa using h

/-- A phase that removes the first-order error exists exactly for target angles with
`|a| ≤ 4π`. -/
theorem exists_phase_iff (a : ℝ) :
    (∃ f : ℝ, HasDerivAt (sk1 a f) 0 0) ↔ |a| ≤ 4 * π := by
  have h4 : (0 : ℝ) < 4 * π := by positivity
  constructor
  · rintro ⟨f, hf⟩
    have h := (sk1_first_order a f).2.mp hf
    rw [eq_div_iff h4.ne'] at h
    have u := mul_nonneg h4.le (sub_nonneg.2 (Real.cos_le_one f))
    have v := mul_nonneg h4.le (sub_nonneg.2 (Real.neg_one_le_cos f))
    rw [abs_le]
    constructor <;> nlinarith
  · intro h
    obtain ⟨h1, h2⟩ := abs_le.mp h
    refine ⟨Real.arccos (-a / (4 * π)),
      (sk1_first_order a _).2.mpr (Real.cos_arccos ?_ ?_)⟩
    · rw [le_div_iff₀ h4]
      linarith
    · rw [div_le_iff₀ h4]
      linarith

/-- For a product `A B C` of matrix functions with constant generators `P`, `Q`, `S` of sum zero,
where `B` and `C` equal `-1` at the origin, the second derivative there is `A 0` times the
commutator `Q S - S Q`. -/
theorem second_order_commutator {A B C : ℝ → M₂} {P Q S : M₂}
    (hA : ∀ e, HasDerivAt A (A e * P) e) (hB : ∀ e, HasDerivAt B (B e * Q) e)
    (hC : ∀ e, HasDerivAt C (C e * S) e) (hB0 : B 0 = -1) (hC0 : C 0 = -1)
    (hsum : P + Q + S = 0) :
    HasDerivAt (deriv (fun e => A e * B e * C e)) (A 0 * (Q * S - S * Q)) 0 := by
  have hd : deriv (fun e => A e * B e * C e) = fun e =>
      (A e * P * B e + A e * (B e * Q)) * C e + A e * B e * (C e * S) :=
    funext fun e => (((hA e).fun_mul (hB e)).fun_mul (hC e)).deriv
  rw [hd]
  have h := (((((hA 0).mul_const P).fun_mul (hB 0)).fun_add
    ((hA 0).fun_mul ((hB 0).mul_const Q))).fun_mul (hC 0)).fun_add
    (((hA 0).fun_mul (hB 0)).fun_mul ((hC 0).mul_const S))
  refine h.congr_deriv ?_
  have hP : P = -(Q + S) := by
    rw [eq_neg_iff_add_eq_zero, ← add_assoc]
    exact hsum
  rw [hB0, hC0, hP]
  noncomm_ring

/-- At the SK1 phase the second derivative with respect to the fractional angle error is the
target pulse times `2π² i sin(2f) σz`. -/
theorem sk1_second_order (a f : ℝ) (hf : Real.cos f = -a / (4 * π)) :
    HasDerivAt (deriv (sk1 a f))
      (pulse 0 a * ((2 * (π : ℂ) ^ 2 * (Real.sin (2 * f) : ℂ) * I) • σz)) 0 := by
  have h4 : (0 : ℝ) < 4 * π := by positivity
  rw [eq_div_iff h4.ne'] at hf
  have hr : a / 2 + 2 * π * Real.cos f = 0 := by linarith
  have hsum : generator 0 a + generator f (2 * π) + generator (-f) (2 * π) = 0 := by
    rw [generator_sum, hr]
    simp
  -- the commutator of the two correcting generators points along `z`
  have hcomm : generator f (2 * π) * generator (-f) (2 * π) -
      generator (-f) (2 * π) * generator f (2 * π) =
      (2 * (π : ℂ) ^ 2 * (Real.sin (2 * f) : ℂ) * I) • σz := by
    have hI : (-2 * I * (π : ℂ) ^ 2 * (Real.sin (2 * f) : ℂ)) * (I * I) =
        2 * (π : ℂ) ^ 2 * (Real.sin (2 * f) : ℂ) * I := by
      linear_combination (-2 * I * (π : ℂ) ^ 2 * (Real.sin (2 * f) : ℂ)) * Complex.I_sq
    simp only [generator, smul_mul_assoc, mul_smul_comm, axis_mul,
      show -f - f = -(2 * f) by ring, show f - -f = 2 * f by ring, Real.cos_neg,
      Real.sin_neg, Complex.ofReal_neg, Complex.ofReal_mul, Complex.ofReal_ofNat]
    linear_combination (norm := module) hI • σz
  have h := second_order_commutator (pulse_hasDerivAt 0 a) (pulse_hasDerivAt f (2 * π))
    (pulse_hasDerivAt (-f) (2 * π)) (by simp [pulse_full_turn]) (by simp [pulse_full_turn])
    hsum
  refine h.congr_deriv ?_
  rw [hcomm]
  simp only [add_zero, mul_one]

end

end SK1Pulse
```

```lean
#print axioms SK1Pulse.sk1_first_order
#print axioms SK1Pulse.exists_phase_iff
#print axioms SK1Pulse.sk1_second_order
```

```
'SK1Pulse.sk1_first_order' depends on axioms: [propext, Classical.choice, Quot.sound]
'SK1Pulse.exists_phase_iff' depends on axioms: [propext, Classical.choice, Quot.sound]
'SK1Pulse.sk1_second_order' depends on axioms: [propext, Classical.choice, Quot.sound]
```

## Pulses as complex 2×2 matrices

In the file, `axis f` is $\sigma_f$, `pulse f b` is $R(f,b)$, `generator f b` is $-i(b/2)\sigma_f$, and `sk1 a f e` is $U(e)$. The angles and the error are real numbers, and the pulses are complex 2×2 matrices.

The statement `HasDerivAt (sk1 a f) 0 0` contains two different zeros: the first is the zero matrix, the value of the derivative, and the second is the point $e=0$. It says that $U$ is differentiable there with vanishing derivative. The file works with a matrix norm, but in finite dimension its choice does not affect derivatives, which can also be taken entry by entry.

Three theorems carry the answer:

- `sk1_first_order` says, for all real $a$ and $f$, that $U(0)=R(0,a)$ and that $U'(0)=0$ is equivalent to $\cos f=-a/(4\pi)$.
- `exists_phase_iff` says that some real $f$ achieves this if and only if $|a|\le4\pi$.
- `sk1_second_order` assumes the phase condition and gives $U''(0)=R(0,a)\cdot2\pi^2 i\sin(2f)\,\sigma_z$.

The model is one isolated spin-1/2 driven exactly on resonance, described in the rotating frame with the counter-rotating part of the drive neglected, and with a fractional amplitude error that is the same for all three pulses. Within it, the result fixes the correcting phase $f$ of an amplitude-robust NMR pulse or single-qubit gate, up to its sign and full turns. Detuning, phase errors, amplitude noise during the sequence and relaxation are absent. The theorems concern derivatives at $e=0$ and give no bound at a finite error.

## From the axis product to the commutator

`axis_mul` checks the product formula entry by entry for general coefficients and then applies the subtraction formulas for sine and cosine. `axis_sq` is the case of equal phases, and `pulse_full_turn` evaluates the pulse at $2\pi$.

`pulse_hasDerivAt` differentiates the cosine and sine parts by the chain rule. It then matches the result to pulse times generator, using `axis_sq` and $i^2=-1$. `generator_sum` adds the three generators, and `sk1_hasDerivAt_zero` applies the product rule twice and replaces the full turns by $-1$. There `noncomm_ring` collects the terms without exchanging the order of matrices.

For the equivalence, `sk1_first_order` first proves `hinv`, which says that $R(0,-a)R(0,a)=1$. If $U'(0)=0$, uniqueness of derivatives makes the explicit formula zero. Multiplying by $R(0,-a)$ removes the pulse, and the upper right entry of the remaining multiple of $\sigma_x$ shows that $a/2+2\pi\cos f=0$. The converse substitutes the phase condition into the formula.

`exists_phase_iff` uses $-1\le\cos f\le1$ in one direction and takes $f=\arccos(-a/(4\pi))$ in the other.

`second_order_commutator` is the second-derivative calculation for any three matrix functions with constant generators of sum zero, the last two functions being $-1$ at the origin. `sk1_second_order` supplies the SK1 pulses and computes the commutator with `axis_mul`.

## Pulse order and a numerical test

When matrices act on column states, the rightmost factor acts first, so the $U(e)$ above applies both correcting turns before the target pulse. The sequence could also have been modelled with the target first, as $R(f,\cdot)\,R(-f,\cdot)\,R(0,\cdot)$. The phase condition would stay the same, since both correcting pulses are still $-1$ at $e=0$. The second derivative would become $2\pi^2 i\sin(2f)\,\sigma_z R(0,a)$, with the target pulse on the other side.

In a pulse program the result is one line, `phi = arccos(-a/(4*pi))`, followed by two $2\pi$ pulses whose phases are shifted by `phi` and `-phi` from that of the target pulse. For $a=\pi$ this gives $\cos f=-1/4$ and $f\approx104.5^\circ$. A simulation can test the implementation by computing the spectral norm of $U(e)-U(0)$ for small $e$. To leading order it should be $\pi^2|\sin 2f|\,e^2\approx4.8\,e^2$, against $(\pi/2)|e|$ for the bare pulse. At $e=0.01$ that is about $0.0005$ against $0.016$. Halving $e$ should divide the SK1 value by about four; a factor of two points to a wrong phase or a wrong pulse length. These estimates, like the reordered sequence, come from the same algebra but are not part of the file.
